import Mathlib

/-!
# Optimal run-to-run gain for a drifting overlay offset

An overlay offset drifts from lot to lot by random steps of variance qn and is measured with errors of variance vn. Steps and errors have mean zero and are uncorrelated with each other and with the starting error. Without delay, each lot's correction is the previous correction plus the gain gn times the previous reported residual (true residual plus measurement error).

The following expressions are taken as premises. If a lot's true residual has mean square pn, the next has (1 − gn)²·pn + gn²·vn + qn. For constant gain 0 < gn < 2, this settles at P = (gn²·vn + qn)/[gn(2 − gn)], and successive reported residuals have steady covariance (1 − gn)·P − gn·vn. The symbol ps is a second positive mean square residual, in the derivation the fixed point of the recursion with the best gain at each lot.
-/

open Real

namespace OptimalRunToRunGainFor

/-- For positive gain gn ≠ 2, the derivative of the expression P for the steady mean square residual with respect to gn is 2[gn²·vn − (1 − gn)·qn]/[gn²(2 − gn)²]. -/
theorem steady_mean_square_deriv_gain (gn vn qn : ℝ) (hgn : 0 < gn) (hvn : 0 < vn) (hqn : 0 < qn) (hne : gn * (2 - gn) ≠ 0)
    (hne1 : gn ^ 2 * (2 - gn) ^ 2 ≠ 0) :
    deriv (fun gn ↦ (gn ^ 2 * vn + qn) / (gn * (2 - gn))) gn = 2 * (gn ^ 2 * vn - (1 - gn) * qn) / (gn ^ 2 * (2 - gn) ^ 2) := by
  have hder : HasDerivAt (fun gn ↦ (gn ^ 2 * vn + qn) / (gn * (2 - gn))) _ gn :=
    ((((hasDerivAt_id' _).fun_pow 2).mul_const vn).add_const qn).fun_div ((hasDerivAt_id' _).fun_mul ((hasDerivAt_id' _).const_sub 2)) hne
  rw [hder.deriv]
  ring

/-- For positive gain gn other than 1 and 2, substituting the stationarity condition qn = gn²·vn/(1 − gn) into the expression P gives gn·vn/(1 − gn). -/
theorem steady_mean_square_at_stationary_gain (gn vn : ℝ) (hgn : 0 < gn) (hvn : 0 < vn) (hne : gn * (2 - gn) ≠ 0) (hne1 : 1 - gn ≠ 0) :
    (gn ^ 2 * vn + gn ^ 2 * vn / (1 - gn)) / (gn * (2 - gn)) = gn * vn / (1 - gn) := by
  grind

/-- The gain-dependent part (1 − gn)²·pn + gn²·vn of the next lot's mean square residual equals pn·vn/(pn + vn) plus (pn + vn) times the squared deviation of the gain from pn/(pn + vn). -/
theorem mean_square_update_complete_square (gn vn pn : ℝ) (hgn : 0 < gn) (hvn : 0 < vn) (hpn : 0 < pn) :
    (1 - gn) ^ 2 * pn + gn ^ 2 * vn = pn * vn / (pn + vn) + (pn + vn) * (gn - pn / (pn + vn)) ^ 2 := by
  field_simp
  ring

/-- For two positive mean square residuals pn and ps, the terms pn·vn/(pn + vn) and ps·vn/(ps + vn) of the best-gain update differ by (pn − ps) times vn²/[(pn + vn)(ps + vn)]. -/
theorem best_gain_update_difference (vn pn ps : ℝ) (hvn : 0 < vn) (hpn : 0 < pn) (hps : 0 < ps) :
    pn * vn / (pn + vn) - ps * vn / (ps + vn) = (pn - ps) * vn ^ 2 / ((pn + vn) * (ps + vn)) := by
  field_simp
  ring

/-- For positive gain gn ≠ 2, the expression (1 − gn)·P − gn·vn for the steady covariance of successive reported residuals equals [(1 − gn)·qn − gn²·vn]/[gn(2 − gn)]. -/
theorem reported_residual_covariance_closed_form (gn vn qn : ℝ) (hgn : 0 < gn) (hvn : 0 < vn) (hqn : 0 < qn) (hne : gn * (2 - gn) ≠ 0) :
    (1 - gn) * (gn ^ 2 * vn + qn) / (gn * (2 - gn)) - gn * vn = ((1 - gn) * qn - gn ^ 2 * vn) / (gn * (2 - gn)) := by
  grind

end OptimalRunToRunGainFor
